# Projecting the Hubbard dimer's double occupancy onto the covalent singlet gives zero; rotating it first gives the ground-state value

A code that solves a low-energy spin model can obtain the double occupancy of the underlying Hubbard model by transforming that observable along with the Hamiltonian. If the operator is only projected onto the states without doubly occupied sites, the answer is zero at every coupling. For the two-site, two-electron Hubbard model, in the block of singlets even under exchange of the sites, the correct ground-state value is known in closed form.

## The double occupancy at $U>0$ and $t\neq 0$

Let $t$ be the hopping amplitude and $U$ the on-site repulsion. In the basis of the covalent singlet (one electron on each site) and the even ionic singlet (both electrons on the same site, with equal amplitudes for the two sites),

$$H=\begin{pmatrix}0&-2t\\-2t&U\end{pmatrix},\qquad D=\begin{pmatrix}0&0\\0&1\end{pmatrix},\qquad P=\begin{pmatrix}1&0\\0&0\end{pmatrix}.$$

Here $D$ is the double occupancy summed over both sites, so a code that reports it per site should find half the values below. With $R=\sqrt{U^2+16t^2}$ and $E=(U-R)/2$, the bare projection is $PDP=0$, while every normalized ground state has energy $E$ and

$$\langle D\rangle=\frac12\left(1-\frac UR\right)=\frac{dE}{dU}>0,\qquad \langle D\rangle\frac{U^2}{t^2}\to4\quad\text{as } t/U\to0.$$

The two statements are reconciled by a rotation $W$ that diagonalizes $H$ and takes the covalent state to the ground state: $P(W^{\mathsf T}DW)P=\langle D\rangle P$.

## Effective models and derivatives of the energy

The identity bears on two steps in a simulation, though it is proved only for this two-state block. The first is the evaluation of observables after a Schrieffer-Wolff transformation, where $W^{\mathsf T}DW$ takes the place of $D$. The second is the calculation of the double occupancy as a derivative of the ground-state energy with respect to $U$. On the dimer, both routes can be compared with the closed form.

## Rotation, completed square and limit

**The angle.** Set $\theta=\tfrac12\arctan(4t/U)$. Since $\sqrt{1+(4t/U)^2}=R/U$, the cosine and sine of an arctangent give

$$R\cos2\theta=U,\qquad R\sin2\theta=4t.$$

**The rotation.** Write $c=\cos\theta$, $s=\sin\theta$ and $W=\begin{pmatrix}c&-s\\s&c\end{pmatrix}$. The first diagonal entry of $W^{\mathsf T}HW$ is

$$-4tcs+Us^2=-2t\sin2\theta+\frac U2(1-\cos2\theta)=\frac U2-\frac{16t^2+U^2}{2R}=E.$$

The off-diagonal entry is $-2t\cos2\theta+\tfrac U2\sin2\theta=-2tU/R+2tU/R=0$. The trace is $U$, so the remaining entry is $U-E$.

**The dressed operator.** The covalent entry of $W^{\mathsf T}DW$ is $s^2=(1-\cos2\theta)/2=(1-U/R)/2$, and projecting with $P$ on both sides keeps only this entry.

**The lower bound.** Let $\psi=(\psi_0,\psi_1)$ have real amplitudes. From $-E(U-E)=(R^2-U^2)/4=4t^2$ it follows that

$$(U-E)\left(\langle H\rangle-E\,(\psi_0^2+\psi_1^2)\right)=\left((U-E)\psi_1-2t\psi_0\right)^2.$$

Because $U-E=(U+R)/2>0$, no normalized state has energy below $E$. The state $(c,s)$ attains this value.

**The ionic weight.** In a ground state the square vanishes, so $(U-E)\psi_1=2t\psi_0$. Squaring and using $\psi_0^2=1-\psi_1^2$ gives

$$\psi_1^2=\frac{4t^2}{(U-E)^2+4t^2}=\frac{-E(U-E)}{(U-E)(U-2E)}=\frac{-E}{R}=\frac12\left(1-\frac UR\right).$$

This is $\langle D\rangle$. It is positive because $t\ne0$ makes $R>U$.

**The derivative.** Since $dR/dU=U/R$, differentiating $E=(U-R)/2$ gives $(1-U/R)/2$ again.

**Strong coupling.** Multiplying numerator and denominator by $R+U$ gives $\langle D\rangle=8t^2/(R(R+U))$. With $r=R/U=\sqrt{1+16(t/U)^2}$,

$$\langle D\rangle\frac{U^2}{t^2}=\frac{8}{r(r+1)}\to4 .$$

**Weak coupling.** At fixed $t\neq0$ and $U\to0^+$, the closed form tends to $1/2$: the covalent and ionic states then have equal weight. The strong-coupling estimate $4t^2/U^2$ diverges in the same limit.

## The Lean file

```lean
import Mathlib

open Matrix Filter Topology

namespace HubbardDimerDressedOccupancy

noncomputable section

/-- Hamiltonian of the Hubbard dimer in the block spanned by the covalent singlet and the even ionic
singlet, in this order. -/
def hamiltonian (t U : ℝ) : Matrix (Fin 2) (Fin 2) ℝ := !![0, -2 * t; -2 * t, U]

/-- The double occupancy D, which counts the ionic state. -/
def doubleOcc : Matrix (Fin 2) (Fin 2) ℝ := !![0, 0; 0, 1]

/-- The projector P on the covalent state. -/
def covalentProj : Matrix (Fin 2) (Fin 2) ℝ := !![1, 0; 0, 0]

/-- Expectation value of an operator in a state with real amplitudes. -/
def expect (A : Matrix (Fin 2) (Fin 2) ℝ) (ψ : Fin 2 → ℝ) : ℝ := ψ ⬝ᵥ (A *ᵥ ψ)

/-- A ground state is a normalized state of least energy among normalized states. -/
def IsGroundState (t U : ℝ) (ψ : Fin 2 → ℝ) : Prop :=
  ψ ⬝ᵥ ψ = 1 ∧ ∀ φ : Fin 2 → ℝ, φ ⬝ᵥ φ = 1 →
    expect (hamiltonian t U) ψ ≤ expect (hamiltonian t U) φ

/-- The level splitting `√(U² + 16 t²)`. -/
def splitting (t U : ℝ) : ℝ := √(U ^ 2 + 16 * t ^ 2)

/-- The energy `E = (U - √(U² + 16 t²)) / 2`. -/
def groundEnergy (t U : ℝ) : ℝ := (U - splitting t U) / 2

/-- The weight `(1 - U / √(U² + 16 t²)) / 2`, for `U` and `t` not both zero. -/
def occupation (t U : ℝ) : ℝ := (1 - U / splitting t U) / 2

/-- The Schrieffer-Wolff angle `arctan (4 t / U) / 2`, for `U ≠ 0`. -/
def mixingAngle (t U : ℝ) : ℝ := Real.arctan (4 * t / U) / 2

/-- The rotation by `θ` in the plane of the covalent and ionic states. -/
def rotation (θ : ℝ) : Matrix (Fin 2) (Fin 2) ℝ :=
  !![Real.cos θ, -Real.sin θ; Real.sin θ, Real.cos θ]

/-- The splitting is positive, has square `U² + 16 t²`, and in units of `U` depends only
on `t / U`. -/
theorem splitting_facts (t : ℝ) {U : ℝ} (hU : 0 < U) :
    0 < splitting t U ∧ splitting t U ^ 2 = U ^ 2 + 16 * t ^ 2 ∧
      √(1 + 16 * (t / U) ^ 2) = splitting t U / U := by
  have hR : 0 < splitting t U := Real.sqrt_pos.2 (by positivity)
  have hR2 : splitting t U ^ 2 = U ^ 2 + 16 * t ^ 2 := Real.sq_sqrt (by positivity)
  have key : ∀ x : ℝ, x * U = t → 1 + 16 * x ^ 2 = (splitting t U / U) ^ 2 := by
    intro x hx
    rw [div_pow, hR2, eq_div_iff (pow_ne_zero 2 hU.ne')]
    linear_combination 16 * (x * U + t) * hx
  refine ⟨hR, hR2, ?_⟩
  rw [key _ (div_mul_cancel₀ t hU.ne'), Real.sqrt_sq (div_pos hR hU).le]

/-- Energy and double occupancy of a state in terms of its two amplitudes. -/
theorem expect_formulas (t U : ℝ) (ψ : Fin 2 → ℝ) :
    expect (hamiltonian t U) ψ = -4 * t * ψ 0 * ψ 1 + U * ψ 1 ^ 2 ∧
      expect doubleOcc ψ = ψ 1 ^ 2 := by
  constructor
  · simp [expect, hamiltonian, Matrix.mulVec, dotProduct, Fin.sum_univ_two]
    ring
  · simp [expect, doubleOcc, Matrix.mulVec, dotProduct, Fin.sum_univ_two, sq]

/-- Twice the Schrieffer-Wolff angle is the polar angle of the vector `(U, 4 t)`. -/
theorem mixing_angle (t : ℝ) {U : ℝ} (hU : 0 < U) :
    splitting t U * Real.cos (2 * mixingAngle t U) = U ∧
      splitting t U * Real.sin (2 * mixingAngle t U) = 4 * t := by
  obtain ⟨hR, -, hs⟩ := splitting_facts t hU
  have hR' := hR.ne'
  have h2 : 2 * mixingAngle t U = Real.arctan (4 * t / U) := by
    unfold mixingAngle
    ring
  have hx : (4 * t / U) ^ 2 = 16 * (t / U) ^ 2 := by ring
  rw [h2, Real.cos_arctan, Real.sin_arctan, hx, hs]
  constructor <;> field_simp

/-- The Schrieffer-Wolff rotation is orthogonal and removes the coupling between the
covalent and ionic states exactly. -/
theorem rotation_diagonalizes (t : ℝ) {U : ℝ} (hU : 0 < U) :
    (rotation (mixingAngle t U))ᵀ * rotation (mixingAngle t U) = 1 ∧
    (rotation (mixingAngle t U))ᵀ * hamiltonian t U * rotation (mixingAngle t U) =
      !![groundEnergy t U, 0; 0, U - groundEnergy t U] := by
  obtain ⟨hC, hS⟩ := mixing_angle t hU
  rw [Real.cos_two_mul'] at hC
  rw [Real.sin_two_mul] at hS
  generalize mixingAngle t U = θ at *
  have h1 := Real.sin_sq_add_cos_sq θ
  have hT : (rotation θ)ᵀ = !![Real.cos θ, Real.sin θ; -Real.sin θ, Real.cos θ] := by
    ext i j
    fin_cases i <;> fin_cases j <;> rfl
  have mk : ∀ {a b c d a' b' c' d' : ℝ}, a = a' → b = b' → c = c' → d = d' →
      !![a, b; c, d] = !![a', b'; c', d'] := by
    intros
    subst_vars
    rfl
  rw [hT]
  simp only [rotation, hamiltonian, groundEnergy, Matrix.mul_fin_two, Matrix.one_fin_two]
  set c := Real.cos θ
  set s := Real.sin θ
  set R := splitting t U
  constructor
  · exact mk (by linear_combination h1) (by ring) (by ring) (by linear_combination h1)
  · refine mk ?_ ?_ ?_ ?_
    · linear_combination c * s * hS - (s ^ 2 - 1 / 2) * hC - R * (s ^ 2 + 1 / 2) * h1
    · linear_combination (c ^ 2 - s ^ 2) / 2 * hS - s * c * hC
    · linear_combination (c ^ 2 - s ^ 2) / 2 * hS - s * c * hC
    · linear_combination -(s * c) * hS - (c ^ 2 - 1 / 2) * hC + R * (c ^ 2 + 1 / 2) * h1

/-- The double occupancy, rotated together with the Hamiltonian and then projected on the
covalent state, is `(1 - U / √(U² + 16 t²)) / 2` times the projector. -/
theorem dressed_doubleOcc (t : ℝ) {U : ℝ} (hU : 0 < U) :
    covalentProj * ((rotation (mixingAngle t U))ᵀ * doubleOcc * rotation (mixingAngle t U))
      * covalentProj = occupation t U • covalentProj := by
  obtain ⟨hC, -⟩ := mixing_angle t hU
  have hR := (splitting_facts t hU).1
  rw [Real.cos_two_mul'] at hC
  generalize mixingAngle t U = θ at *
  have h1 := Real.sin_sq_add_cos_sq θ
  have hq : U / splitting t U = Real.cos θ ^ 2 - Real.sin θ ^ 2 := by
    rw [div_eq_iff hR.ne']
    linear_combination -hC
  have hw : occupation t U = Real.sin θ * Real.sin θ := by
    unfold occupation
    rw [hq]
    linear_combination -h1 / 2
  have hT : (rotation θ)ᵀ = !![Real.cos θ, Real.sin θ; -Real.sin θ, Real.cos θ] := by
    ext i j
    fin_cases i <;> fin_cases j <;> rfl
  rw [hw, hT]
  simp only [covalentProj, doubleOcc, rotation, Matrix.mul_fin_two]
  ext i j
  fin_cases i <;> fin_cases j <;> simp

/-- The energy of a state above `E`, times `U - E`, is a perfect square. -/
theorem energy_square (t : ℝ) {U : ℝ} (hU : 0 < U) (ψ : Fin 2 → ℝ) :
    (U - groundEnergy t U) * (expect (hamiltonian t U) ψ - groundEnergy t U * (ψ ⬝ᵥ ψ)) =
      ((U - groundEnergy t U) * ψ 1 - 2 * t * ψ 0) ^ 2 := by
  have hR2 := (splitting_facts t hU).2.1
  rw [(expect_formulas t U ψ).1]
  simp only [dotProduct, Fin.sum_univ_two, groundEnergy]
  linear_combination ψ 0 ^ 2 / 4 * hR2

/-- The rotated covalent state `(cos θ, sin θ)` is a ground state, and its energy is `E`. -/
theorem isGroundState_witness (t : ℝ) {U : ℝ} (hU : 0 < U) :
    IsGroundState t U ![Real.cos (mixingAngle t U), Real.sin (mixingAngle t U)] ∧
      expect (hamiltonian t U) ![Real.cos (mixingAngle t U), Real.sin (mixingAngle t U)] =
        groundEnergy t U := by
  have hR := (splitting_facts t hU).1
  have hG : 0 < U - groundEnergy t U := by
    unfold groundEnergy
    linarith
  obtain ⟨hC, hS⟩ := mixing_angle t hU
  rw [Real.cos_two_mul'] at hC
  rw [Real.sin_two_mul] at hS
  generalize mixingAngle t U = θ at *
  have h1 := Real.sin_sq_add_cos_sq θ
  have hE : expect (hamiltonian t U) ![Real.cos θ, Real.sin θ] = groundEnergy t U := by
    rw [(expect_formulas t U _).1]
    change -4 * t * Real.cos θ * Real.sin θ + U * Real.sin θ ^ 2 = (U - splitting t U) / 2
    linear_combination Real.cos θ * Real.sin θ * hS - (Real.sin θ ^ 2 - 1 / 2) * hC
      - splitting t U * (Real.sin θ ^ 2 + 1 / 2) * h1
  refine ⟨⟨?_, fun φ hφ => ?_⟩, hE⟩
  · simp only [dotProduct, Fin.sum_univ_two]
    change Real.cos θ * Real.cos θ + Real.sin θ * Real.sin θ = 1
    linear_combination h1
  · -- no normalized state lies below E
    have hsq := energy_square t hU φ
    rw [hφ] at hsq
    rw [hE]
    refine le_of_mul_le_mul_left ?_ hG
    linarith [sq_nonneg ((U - groundEnergy t U) * φ 1 - 2 * t * φ 0)]

/-- The derivative of `E` with respect to `U` is `(1 - U / √(U² + 16 t²)) / 2`. -/
theorem hasDerivAt_groundEnergy (t : ℝ) {U : ℝ} (hU : 0 < U) :
    HasDerivAt (groundEnergy t) (occupation t U) U := by
  have h1 : HasDerivAt (fun u : ℝ => u ^ 2 + 16 * t ^ 2) (2 * U) U :=
    ((hasDerivAt_pow 2 U).add_const (16 * t ^ 2)).congr_deriv (by norm_num)
  have h2 : HasDerivAt (fun u : ℝ => √(u ^ 2 + 16 * t ^ 2))
      (2 * U / (2 * √(U ^ 2 + 16 * t ^ 2))) U := h1.sqrt (by positivity)
  have h3 : HasDerivAt (groundEnergy t)
      ((1 - 2 * U / (2 * √(U ^ 2 + 16 * t ^ 2))) / 2) U :=
    ((hasDerivAt_id' U).fun_sub h2).div_const 2
  rw [mul_div_mul_left _ _ (two_ne_zero : (2 : ℝ) ≠ 0)] at h3
  exact h3

/-- The bare projected double occupancy `P D P` is zero, yet every ground state has energy `E`
and double occupancy `(1 - U / √(U² + 16 t²)) / 2`, which is positive and equals `dE/dU`. -/
theorem bare_zero_but_occupied {t U : ℝ} (hU : 0 < U) (ht : t ≠ 0) :
    covalentProj * doubleOcc * covalentProj = 0 ∧
    ∀ ψ, IsGroundState t U ψ →
      expect (hamiltonian t U) ψ = groundEnergy t U ∧
      expect doubleOcc ψ = occupation t U ∧ 0 < expect doubleOcc ψ ∧
      HasDerivAt (groundEnergy t) (expect doubleOcc ψ) U := by
  constructor
  · ext i j
    fin_cases i <;> fin_cases j <;>
      simp [covalentProj, doubleOcc, Matrix.mul_apply, Fin.sum_univ_two]
  intro ψ hψ
  obtain ⟨hR, hR2, -⟩ := splitting_facts t hU
  obtain ⟨hw, hwE⟩ := isGroundState_witness t hU
  have hE : expect (hamiltonian t U) ψ = groundEnergy t U :=
    hwE ▸ le_antisymm (hψ.2 _ hw.1) (hw.2 _ hψ.1)
  -- at the minimum the square vanishes, which fixes the ratio of the amplitudes
  have hsq := energy_square t hU ψ
  rw [hE, hψ.1, mul_one, sub_self, mul_zero] at hsq
  have hz := pow_eq_zero_iff (two_ne_zero) |>.1 hsq.symm
  have hn := hψ.1
  simp only [dotProduct, Fin.sum_univ_two] at hn
  unfold groundEnergy at hz
  have hG : (U + splitting t U) / 2 ≠ 0 := by positivity
  have hb : ψ 1 ^ 2 * splitting t U = (splitting t U - U) / 2 := by
    refine mul_left_cancel₀ hG ?_
    linear_combination ((U + splitting t U) / 2 * ψ 1 + 2 * t * ψ 0) * hz
      + 4 * t ^ 2 * hn + (ψ 1 ^ 2 - 1) / 4 * hR2
  have hD : expect doubleOcc ψ = occupation t U := by
    have hq : U / splitting t U * splitting t U = U := div_mul_cancel₀ _ hR.ne'
    rw [(expect_formulas t U ψ).2]
    unfold occupation
    refine mul_right_cancel₀ hR.ne' ?_
    linear_combination hb + hq / 2
  have hlt : U < splitting t U := by
    have ht2 : 0 < t ^ 2 := by positivity
    nlinarith
  have hpos : 0 < occupation t U := by
    have := (div_lt_one hR).2 hlt
    unfold occupation
    linarith
  rw [hD]
  exact ⟨hE, rfl, hpos, hasDerivAt_groundEnergy t hU⟩

/-- Along any family of dimers with `t / U → 0`, the ground-state double occupancy
times `U² / t²` tends to 4. -/
theorem strong_coupling_limit {ι : Type*} {l : Filter ι} {t U : ι → ℝ} {ψ : ι → Fin 2 → ℝ}
    (hU : ∀ᶠ i in l, 0 < U i) (ht : ∀ᶠ i in l, t i ≠ 0)
    (hψ : ∀ᶠ i in l, IsGroundState (t i) (U i) (ψ i))
    (h : Tendsto (fun i => t i / U i) l (𝓝 0)) :
    Tendsto (fun i => expect doubleOcc (ψ i) * U i ^ 2 / t i ^ 2) l (𝓝 4) := by
  have hc : Continuous (fun x : ℝ => 8 / (√(1 + 16 * x ^ 2) * (√(1 + 16 * x ^ 2) + 1))) :=
    Continuous.div continuous_const (by fun_prop) (fun x => by positivity)
  refine ((hc.tendsto' 0 4 (by norm_num)).comp h).congr' ?_
  filter_upwards [hU, ht, hψ] with i hu hti hi
  obtain ⟨hR, hR2, hs⟩ := splitting_facts (t i) hu
  rw [((bare_zero_but_occupied hu hti).2 _ hi).2.1]
  simp only [Function.comp_apply]
  rw [hs]
  have hR' := hR.ne'
  have hRU : splitting (t i) (U i) + U i ≠ 0 := by positivity
  -- rationalize the numerator of the ionic weight
  have e1 : occupation (t i) (U i) =
      8 * t i ^ 2 / (splitting (t i) (U i) * (splitting (t i) (U i) + U i)) := by
    have hq : U i / splitting (t i) (U i) * splitting (t i) (U i) = U i :=
      div_mul_cancel₀ _ hR'
    unfold occupation
    rw [eq_div_iff (mul_ne_zero hR' hRU)]
    linear_combination -(splitting (t i) (U i) + U i) / 2 * hq + hR2 / 2
  rw [e1]
  field_simp

end

end HubbardDimerDressedOccupancy
```

```lean
#print axioms HubbardDimerDressedOccupancy.rotation_diagonalizes
#print axioms HubbardDimerDressedOccupancy.dressed_doubleOcc
#print axioms HubbardDimerDressedOccupancy.bare_zero_but_occupied
#print axioms HubbardDimerDressedOccupancy.strong_coupling_limit
```

```
'HubbardDimerDressedOccupancy.rotation_diagonalizes' depends on axioms: [propext, Classical.choice, Quot.sound]
'HubbardDimerDressedOccupancy.dressed_doubleOcc' depends on axioms: [propext, Classical.choice, Quot.sound]
'HubbardDimerDressedOccupancy.bare_zero_but_occupied' depends on axioms: [propext, Classical.choice, Quot.sound]
'HubbardDimerDressedOccupancy.strong_coupling_limit' depends on axioms: [propext, Classical.choice, Quot.sound]
```

## How the definitions and hypotheses map to the dimer

Index `0` is the covalent state and index `1` the ionic state. The matrices $H$, $D$, $P$ and $W$ are `hamiltonian t U`, `doubleOcc`, `covalentProj` and `rotation (mixingAngle t U)`. The numbers $R$, $E$ and $(1-U/R)/2$ are `splitting`, `groundEnergy` and `occupation`.

`IsGroundState` says that a vector is normalized and that no normalized vector has lower energy. It presupposes neither an eigenvalue equation nor a formula for the energy. The name `groundEnergy` stands for a formula, and the theorems show that this formula is the minimum.

`bare_zero_but_occupied` assumes `0 < U`, a repulsive interaction, and `t ≠ 0`, a hopping of either sign. It states that $PDP=0$ and that every ground state has energy $E$ and the stated positive double occupancy, which is also the derivative of $E$ at $U$. `dressed_doubleOcc` supplies the rotated projection, with the same number `occupation t U`. Both it and `rotation_diagonalizes` assume `0 < U`; for negative `U` the angle `mixingAngle t U` does not take the covalent state to the ground state.

`strong_coupling_limit` treats a family of dimers in which $t$, $U$ and the chosen ground state may all vary. The conditions $U>0$ and $t\neq0$ and the ground-state property are all required, but need to hold only eventually. Increasing $U$ at fixed $t$ and decreasing $t$ at fixed $U$ are both covered.

The 2×2 block is the starting point; its reduction from the fermionic two-site Hamiltonian is not derived, and amplitudes are real. The rotation is exact for this block. On a larger lattice, a Schrieffer-Wolff transformation is usually expanded in powers of $t/U$, and the theorems give no error bound for such an expansion.

## How the Lean proof follows the algebra

`splitting_facts` collects the positivity of $R$, its square and the relation $r=R/U$. `expect_formulas` writes the energy and the double occupancy in terms of the two amplitudes. `mixing_angle` proves the two relations for $2\theta$ from Mathlib's formulas for the cosine and sine of an arctangent.

`rotation_diagonalizes` and `dressed_doubleOcc` turn these into statements about $\cos\theta$ and $\sin\theta$ with the double-angle formulas. The matrix entries are then compared one at a time. In the first of the two, `linear_combination` closes the nontrivial entries by naming the multiples of the angle relations and of $\sin^2\theta+\cos^2\theta=1$ that add up to the claim.

`energy_square` is the completed square, and its only input beyond algebra is $R^2=U^2+16t^2$. `isGroundState_witness` computes the energy of $(\cos\theta,\sin\theta)$ and uses the square to show that no normalized state lies lower. This also establishes that a ground state exists.

In `bare_zero_but_occupied`, an arbitrary ground state is compared with that witness. Each has energy no higher than the other, so both have energy $E$. The square is then zero, and `hb` extracts $\psi_1^2R=(R-U)/2$ from it and the normalization. The derivative comes from `hasDerivAt_groundEnergy`, which differentiates the square root directly.

`strong_coupling_limit` first shows that $8/(r(r+1))$ is a continuous function of $t/U$ with value 4 at zero. The step `e1` rationalizes the numerator of the ionic weight, and `congr'` transfers the limit to the double occupancy, since the two expressions eventually agree.
